import Mathlib

/-!
# Cobalt chloride in Al₂Cl₆ vapour: volatility and mean ligand number

Solid CoCl₂ evaporates as complexes CoCl₂·(Al₂Cl₆)ⱼ with j = 0, 1, 2 ligands. The vapour is ideal and in equilibrium with the solid, whose activity is fixed. y is the pressure of free Al₂Cl₆ over the standard pressure, A the solid's activity times the standard pressure, and k0, k1, k2 are the equilibrium constants of evaporation. Z is the total pressure of the complexes over A, nu their mean ligand number, v2 the share of the two-ligand complex. Zf is Z after k2 is multiplied by r.

For temperature T, x = (1/T₀ − 1/T)/R, with k0, k1, k2 taken at T₀. h0, h1, h2 are the reaction enthalpies, independent of temperature. b0, b1, b2 are the pressures of the complexes over A at T, Zs is their sum, and hs the mean reaction enthalpy weighted by b0, b1, b2.
-/

open Real

namespace CobaltChlorideInAlClVapour

/-- The slope of the logarithm of the total pressure of the complexes against the logarithm of the free ligand pressure is the mean ligand number nu. -/
theorem log_log_volatility_slope_eq_mean_ligand_number (y A k0 k1 k2 Z nu : ℝ) (hy : 0 < y) (hA : 0 < A) (hk0 : 0 < k0) (hk1 : 0 < k1)
    (hk2 : 0 < k2) (eZ : Z = k0 + k1 * y + k2 * y ^ 2)
    (enu : nu = (k1 * y + 2 * k2 * y ^ 2) / Z) :
    y * deriv (fun y ↦ log (A * (k0 + k1 * y + k2 * y ^ 2))) y = nu := by
  subst enu eZ
  have hder : HasDerivAt (fun y ↦ log (A * (k0 + k1 * y + k2 * y ^ 2))) _ y :=
    (((((hasDerivAt_id' _).const_mul k1).const_add k0).fun_add (((hasDerivAt_id' _).fun_pow 2).const_mul k2)).const_mul A).log (by positivity)
  rw [hder.deriv]
  field_simp
  ring

/-- When k2 is multiplied by r at fixed y, k0 and k1, the total pressure of the complexes changes by the factor 1 + (r − 1) v2, where v2 is the share of the two-ligand complex before the change. -/
theorem pressure_factor_of_scaling_k2 (y r k0 k1 k2 Z Zf v2 : ℝ) (hy : 0 < y) (hr : 0 < r) (hk0 : 0 < k0) (hk1 : 0 < k1)
    (hk2 : 0 < k2) (eZ : Z = k0 + k1 * y + k2 * y ^ 2)
    (eZf : Zf = k0 + k1 * y + r * k2 * y ^ 2) (ev2 : v2 = k2 * y ^ 2 / Z) :
    Zf / Z = 1 + (r - 1) * v2 := by
  subst ev2 eZf eZ
  field_simp
  ring

/-- At fixed free ligand pressure, the derivative of ln Zs with respect to x is the mean reaction enthalpy hs. -/
theorem deriv_log_pressure_eq_mean_enthalpy (y k0 k1 k2 x h0 h1 h2 b0 b1 b2 Zs hs : ℝ) (hy : 0 < y) (hk0 : 0 < k0) (hk1 : 0 < k1)
    (hk2 : 0 < k2) (eb0 : b0 = k0 * exp (h0 * x)) (eb1 : b1 = k1 * y * exp (h1 * x))
    (eb2 : b2 = k2 * y ^ 2 * exp (h2 * x)) (eZs : Zs = b0 + b1 + b2)
    (ehs : hs = (h0 * b0 + h1 * b1 + h2 * b2) / Zs) :
    deriv (fun x ↦ log (k0 * exp (h0 * x) + k1 * y * exp (h1 * x) + k2 * y ^ 2 * exp (h2 * x))) x = hs := by
  subst ehs eZs eb2 eb1 eb0
  have hder : HasDerivAt (fun x ↦ log (k0 * exp (h0 * x) + k1 * y * exp (h1 * x) + k2 * y ^ 2 * exp (h2 * x))) _ x :=
    (((((hasDerivAt_id' _).const_mul h0).exp.const_mul k0).fun_add (((hasDerivAt_id' _).const_mul h1).exp.const_mul (k1 * y))).fun_add (((hasDerivAt_id' _).const_mul h2).exp.const_mul (k2 * y ^ 2))).log (by positivity)
  rw [hder.deriv]
  ring

/-- At fixed free ligand pressure, the derivative of the mean ligand number with respect to x is a sum over pairs of complexes. Each pair contributes the product of its two shares times its differences in ligand number and in reaction enthalpy. -/
theorem deriv_mean_ligand_number_eq_pair_sum (y k0 k1 k2 x h0 h1 h2 b0 b1 b2 Zs : ℝ) (hy : 0 < y) (hk0 : 0 < k0) (hk1 : 0 < k1)
    (hk2 : 0 < k2) (eb0 : b0 = k0 * exp (h0 * x)) (eb1 : b1 = k1 * y * exp (h1 * x))
    (eb2 : b2 = k2 * y ^ 2 * exp (h2 * x)) (eZs : Zs = b0 + b1 + b2) :
    deriv (fun x ↦ (k1 * y * exp (h1 * x) + 2 * (k2 * y ^ 2 * exp (h2 * x))) / (k0 * exp (h0 * x) + k1 * y * exp (h1 * x) + k2 * y ^ 2 * exp (h2 * x))) x = (b0 * b1 * (h1 - h0) + 2 * b0 * b2 * (h2 - h0) + b1 * b2 * (h2 - h1)) / Zs ^ 2 := by
  subst eZs eb2 eb1 eb0
  have hder : HasDerivAt (fun x ↦ (k1 * y * exp (h1 * x) + 2 * (k2 * y ^ 2 * exp (h2 * x))) / (k0 * exp (h0 * x) + k1 * y * exp (h1 * x) + k2 * y ^ 2 * exp (h2 * x))) _ x :=
    ((((hasDerivAt_id' _).const_mul h1).exp.const_mul (k1 * y)).fun_add ((((hasDerivAt_id' _).const_mul h2).exp.const_mul (k2 * y ^ 2)).const_mul 2)).fun_div (((((hasDerivAt_id' _).const_mul h0).exp.const_mul k0).fun_add (((hasDerivAt_id' _).const_mul h1).exp.const_mul (k1 * y))).fun_add (((hasDerivAt_id' _).const_mul h2).exp.const_mul (k2 * y ^ 2))) (by positivity)
  rw [hder.deriv]
  ring

/-- At fixed free ligand pressure, the derivative of the mean reaction enthalpy with respect to x is the mean of the squared reaction enthalpies minus the square of their mean, which is their variance over the complexes. -/
theorem deriv_mean_enthalpy_eq_enthalpy_variance (y k0 k1 k2 x h0 h1 h2 b0 b1 b2 Zs hs : ℝ) (hy : 0 < y) (hk0 : 0 < k0) (hk1 : 0 < k1)
    (hk2 : 0 < k2) (eb0 : b0 = k0 * exp (h0 * x)) (eb1 : b1 = k1 * y * exp (h1 * x))
    (eb2 : b2 = k2 * y ^ 2 * exp (h2 * x)) (eZs : Zs = b0 + b1 + b2)
    (ehs : hs = (h0 * b0 + h1 * b1 + h2 * b2) / Zs) :
    deriv (fun x ↦ (h0 * (k0 * exp (h0 * x)) + h1 * (k1 * y * exp (h1 * x)) + h2 * (k2 * y ^ 2 * exp (h2 * x))) / (k0 * exp (h0 * x) + k1 * y * exp (h1 * x) + k2 * y ^ 2 * exp (h2 * x))) x = (h0 ^ 2 * b0 + h1 ^ 2 * b1 + h2 ^ 2 * b2) / Zs - hs ^ 2 := by
  subst ehs eZs eb2 eb1 eb0
  have hder : HasDerivAt (fun x ↦ (h0 * (k0 * exp (h0 * x)) + h1 * (k1 * y * exp (h1 * x)) + h2 * (k2 * y ^ 2 * exp (h2 * x))) / (k0 * exp (h0 * x) + k1 * y * exp (h1 * x) + k2 * y ^ 2 * exp (h2 * x))) _ x :=
    ((((((hasDerivAt_id' _).const_mul h0).exp.const_mul k0).const_mul h0).fun_add ((((hasDerivAt_id' _).const_mul h1).exp.const_mul (k1 * y)).const_mul h1)).fun_add ((((hasDerivAt_id' _).const_mul h2).exp.const_mul (k2 * y ^ 2)).const_mul h2)).fun_div (((((hasDerivAt_id' _).const_mul h0).exp.const_mul k0).fun_add (((hasDerivAt_id' _).const_mul h1).exp.const_mul (k1 * y))).fun_add (((hasDerivAt_id' _).const_mul h2).exp.const_mul (k2 * y ^ 2))) (by positivity)
  rw [hder.deriv]
  field_simp

end CobaltChlorideInAlClVapour
